import Mathlib

/-!
# Extrapolating correlation energies with a factorised truncation error

Energies are magnitudes. The correlation energy at basis cardinal number X is assumed to be ee·(1−u·g(X)), with basis-set limit ee, geometry-dependent amplitude u (v at a reference geometry) and geometry-independent g. Here ga, gb, gc are g(X−1), g(X), g(X+1); Slo and Shi are the energy ratios of basis X to X−1 and X+1 to X. The parameter z scales both amplitudes or shifts g.

In the last four theorems, geometry and basis are fixed and the virtual orbital space is truncated. The double- and triple-excitation energy increments are assumed to be xs·(1−bx·G) and ee·(1−by'·G), with full-space values xs and ee, amplitudes bx and by', and a shared truncation function G. At two truncations, G equals ga and gb, the doubles increments are xa and xb, and the triples increments are ya and yb. The slope is cf = (yb−ya)/(xb−xa), and tf = (xs−xb)/(xb−xa).
-/

open Real

namespace ExtrapolatingCorrelationEnergiesWithAFactorised

/-- At one geometry, successive energy ratios obey Shi − 1 = ρ·(Slo − 1)/Slo, where ρ = (gb − gc)/(ga − gb) does not contain the amplitude u. -/
theorem successive_energy_ratios_relation (u ga gb gc Shi Slo : ℝ) (hu : 0 < u) (hga : 0 < ga) (hgb : 0 < gb) (hgc : 0 < gc)
    (hne : 1 - u * gb ≠ 0) (hne1 : 1 - u * ga ≠ 0) (hne2 : Slo ≠ 0) (hne3 : ga - gb ≠ 0)
    (eShi : Shi = (1 - u * gc) / (1 - u * gb)) (eSlo : Slo = (1 - u * gb) / (1 - u * ga)) :
    Shi - 1 = (gb - gc) / (ga - gb) * (Slo - 1) / Slo := by
  subst eSlo eShi
  field_simp
  ring

/-- With both amplitudes scaled by z, divide the energy ratio of basis X to X−1 at the reference geometry by the same ratio at the geometry with amplitude u. The derivative of this quotient with respect to z at z = 0 is −(u − v)·(ga − gb). -/
theorem first_order_coefficient_of_ratio_between_geometries (u v ga gb : ℝ) (hu : 0 < u) (hv : 0 < v) (hga : 0 < ga) (hgb : 0 < gb)
    (hne : 1 - 0 * u * gb ≠ 0) (hne1 : 1 - 0 * v * ga ≠ 0) :
    deriv (fun z ↦ (1 - z * v * gb) / (1 - z * v * ga) * (1 - z * u * ga) / (1 - z * u * gb)) 0 = (-(u - v)) * (ga - gb) := by
  have hder : HasDerivAt (fun z ↦ (1 - z * v * gb) / (1 - z * v * ga) * (1 - z * u * ga) / (1 - z * u * gb)) _ 0 :=
    ((((((hasDerivAt_id' _).mul_const v).mul_const gb).const_sub 1).fun_div ((((hasDerivAt_id' _).mul_const v).mul_const ga).const_sub 1) (by positivity)).fun_mul ((((hasDerivAt_id' _).mul_const u).mul_const ga).const_sub 1)).fun_div ((((hasDerivAt_id' _).mul_const u).mul_const gb).const_sub 1) (by positivity)
  rw [hder.deriv]
  ring

/-- Adding z to g and z·ee·u to the basis-set limit, with the coefficient ee·u of g held fixed, leaves the finite-basis energy unchanged. -/
theorem energy_unchanged_by_joint_shift_of_g_and_limit (u ga z ee : ℝ) (hu : 0 < u) (hga : 0 < ga) (hz : 0 < z) (hee : 0 < ee) :
    ee + z * ee * u - ee * u * (ga + z) = ee * (1 - u * ga) := by
  ring

/-- For any positive value ga of the shared truncation function, the doubles and triples increments lie on the straight line through the full-space point (xs, ee) with slope by'·ee/(bx·xs). -/
theorem triples_increment_linear_in_doubles_increment (ga ee bx by' xs : ℝ) (hga : 0 < ga) (hee : 0 < ee) (hbx : 0 < bx) (hby' : 0 < by')
    (hxs : 0 < xs) :
    ee * (1 - by' * ga) = ee + by' * ee / (bx * xs) * (xs * (1 - bx * ga) - xs) := by
  field_simp
  ring

/-- In the model, extrapolating linearly from two truncations with different doubles increments to the full-space doubles increment xs gives exactly the full-space triples increment ee. -/
theorem two_point_extrapolation_gives_full_space_triples (ga gb ee bx by' xs : ℝ) (hga : 0 < ga) (hgb : 0 < gb) (hee : 0 < ee) (hbx : 0 < bx)
    (hby' : 0 < by') (hxs : 0 < xs) (hne : xs * (1 - bx * gb) - xs * (1 - bx * ga) ≠ 0) :
    ee * (1 - by' * gb) + (xs - xs * (1 - bx * gb)) / (xs * (1 - bx * gb) - xs * (1 - bx * ga)) * (ee * (1 - by' * gb) - ee * (1 - by' * ga)) = ee := by
  grind

/-- The extrapolated triples increment yb + (yb − ya)·(xs − xb)/(xb − xa) has derivative −cf·(1 + tf) with respect to the doubles increment xb at the second truncation. -/
theorem extrapolated_triples_derivative_wrt_second_doubles_increment (xa xb xs ya yb cf tf : ℝ) (hxa : 0 < xa) (hxb : 0 < xb) (hxs : 0 < xs) (hya : 0 < ya)
    (hyb : 0 < yb) (hne : xb - xa ≠ 0) (ecf : cf = (yb - ya) / (xb - xa))
    (etf : tf = (xs - xb) / (xb - xa)) :
    deriv (fun xb ↦ yb + (yb - ya) * (xs - xb) / (xb - xa)) xb = (-cf) * (1 + tf) := by
  subst etf ecf
  have hder : HasDerivAt (fun xb ↦ yb + (yb - ya) * (xs - xb) / (xb - xa)) _ xb :=
    ((((hasDerivAt_id' _).const_sub xs).const_mul (yb - ya)).fun_div ((hasDerivAt_id' _).sub_const xa) hne).const_add yb
  rw [hder.deriv]
  field_simp
  ring

/-- The extrapolated triples increment yb + (yb − ya)·(xs − xb)/(xb − xa) has derivative cf·tf with respect to the doubles increment xa at the first truncation. -/
theorem extrapolated_triples_derivative_wrt_first_doubles_increment (xa xb xs ya yb cf tf : ℝ) (hxa : 0 < xa) (hxb : 0 < xb) (hxs : 0 < xs) (hya : 0 < ya)
    (hyb : 0 < yb) (hne : xb - xa ≠ 0) (ecf : cf = (yb - ya) / (xb - xa))
    (etf : tf = (xs - xb) / (xb - xa)) :
    deriv (fun xa ↦ yb + (yb - ya) * (xs - xb) / (xb - xa)) xa = cf * tf := by
  subst etf ecf
  have hder : HasDerivAt (fun xa ↦ yb + (yb - ya) * (xs - xb) / (xb - xa)) _ xa :=
    ((hasDerivAt_const _ ((yb - ya) * (xs - xb))).fun_div ((hasDerivAt_id' _).const_sub xb) hne).const_add yb
  rw [hder.deriv]
  field_simp
  ring

end ExtrapolatingCorrelationEnergiesWithAFactorised
